import Mathlib

/-!
# Boron content of a silica film: independent placement and neighbour interactions

A silica film in equilibrium with an ideal gas holds m boron and n silicon cations; x = m/(m+n), and ys is the BO₁.₅ activity. Each cation has cs neighbours. Boron–boron, boron–silicon and silicon–silicon links have free energies ebb, ebs and ess; Lbb counts boron–boron links. With ε = ebb+ess−2·ebs, define bb = ε/(k_BT), fs = exp(−bb)−1 (positive for attraction) and bs = cs·fs.

Independent placement (ε = 0) gives x = ys. At low x, pairs add −bs·m²/(2(m+n)) to the free energy in units of k_BT, so x ≈ ys(1+bs·ys).

In a network without rings, minimising the free energy over uu, the probability that a link has boron at both ends, gives ys = x[2/(1+2·fs·x+v)]^(cs/2), where v = √(1+4·fs·x(1−x)). Then d(ln ys)/d(ln x) = 1−(cs/2)(1−1/v).
-/

open Real

namespace BoronContentOfASilicaFilm

/-- The derivative of the ideal mixing term m ln x + n ln(1 − x) with respect to m at fixed n is ln x, where x = m/(m + n). -/
theorem mixing_free_energy_derivative_eq_log_fraction (m n : ℝ) (hm : 0 < m) (hn : 0 < n) :
    deriv (fun m ↦ m * log (m / (m + n)) + n * log (n / (m + n))) m = log (m / (m + n)) := by
  have hder : HasDerivAt (fun m ↦ m * log (m / (m + n)) + n * log (n / (m + n))) _ m :=
    ((hasDerivAt_id' _).fun_mul (((hasDerivAt_id' _).fun_div ((hasDerivAt_id' _).add_const n) (by positivity)).log (by positivity))).fun_add ((((hasDerivAt_const _ n).fun_div ((hasDerivAt_id' _).add_const n) (by positivity)).log (by positivity)).const_mul n)
  rw [hder.deriv]
  field_simp
  ring

/-- With cs·m − 2·Lbb boron–silicon links and (cs·n − (cs·m − 2·Lbb))/2 silicon–silicon links, the total link free energy equals (ebb + ess − 2·ebs)·Lbb plus terms linear in m and n. -/
theorem link_free_energy_eq_pair_term_plus_linear_part (m n cs Lbb ebb ebs ess : ℝ) (hm : 0 < m) (hn : 0 < n) (hcs : 0 < cs) (hLbb : 0 < Lbb) :
    ebb * Lbb + ebs * (cs * m - 2 * Lbb) + ess * (cs * n - (cs * m - 2 * Lbb)) / 2 = (ebb + ess - 2 * ebs) * Lbb + cs * m * (ebs - ess / 2) + cs * n * ess / 2 := by
  ring

/-- The factor m²/(m + n) of the pair term has derivative 2x − x² with respect to m at fixed n, where x = m/(m + n). -/
theorem pair_term_factor_derivative_in_boron_number (m n : ℝ) (hm : 0 < m) (hn : 0 < n) :
    deriv (fun m ↦ m ^ 2 / (m + n)) m = 2 * m / (m + n) - (m / (m + n)) ^ 2 := by
  have hder : HasDerivAt (fun m ↦ m ^ 2 / (m + n)) _ m :=
    ((hasDerivAt_id' _).fun_pow 2).fun_div ((hasDerivAt_id' _).add_const n) (by positivity)
  rw [hder.deriv]
  field_simp
  ring

/-- The pair term per site in units of k_BT, −cs·(exp(−bb) − 1)·x²/2, has derivative cs·exp(−bb)·x²/2 with respect to bb. This is the leading-order expression for the mean number of boron pairs per site. -/
theorem pair_term_derivative_in_reduced_pair_energy (cs bb x : ℝ) (hcs : 0 < cs) (hx : 0 < x) :
    deriv (fun bb ↦ (-cs) * (exp (-bb) - 1) * x ^ 2 / 2) bb = cs * exp (-bb) * x ^ 2 / 2 := by
  have hder : HasDerivAt (fun bb ↦ (-cs) * (exp (-bb) - 1) * x ^ 2 / 2) _ bb :=
    ((((hasDerivAt_id' _).fun_neg.exp.sub_const 1).const_mul (-cs)).mul_const (x ^ 2)).div_const 2
  rw [hder.deriv]
  ring

/-- For attraction, the difference between the two sides of the ring-free stationarity condition (1 + fs)(x − uu)² = uu(1 − 2x + uu) equals the quadratic fs·uu² − (1 + 2·fs·x)·uu + (1 + fs)·x². -/
theorem ring_free_link_condition_as_quadratic (fs uu x : ℝ) (hfs : 0 < fs) (huu : 0 < uu) (hx : 0 < x) :
    (1 + fs) * (x - uu) ^ 2 - uu * (1 - 2 * x + uu) = fs * uu ^ 2 - (1 + 2 * fs * x) * uu + (1 + fs) * x ^ 2 := by
  ring

/-- For attraction, the ring-free expression for ln(ys/x) has derivative −cs·fs with respect to x at x = 0. -/
theorem ring_free_log_activity_coefficient_initial_slope (cs fs : ℝ) (hcs : 0 < cs) (hfs : 0 < fs)
    (hne : 1 + 2 * fs * 0 + √(1 + 4 * fs * 0 * (1 - 0)) ≠ 0) :
    deriv (fun x ↦ cs / 2 * log (2 / (1 + 2 * fs * x + √(1 + 4 * fs * x * (1 - x))))) 0 = (-cs) * fs := by
  have hder : HasDerivAt (fun x ↦ cs / 2 * log (2 / (1 + 2 * fs * x + √(1 + 4 * fs * x * (1 - x))))) _ 0 :=
    (((hasDerivAt_const _ 2).fun_div ((((hasDerivAt_id' _).const_mul (2 * fs)).const_add 1).fun_add (((((hasDerivAt_id' _).const_mul (4 * fs)).fun_mul ((hasDerivAt_id' _).const_sub 1)).const_add 1).sqrt (by positivity))) (by positivity)).log (by positivity)).const_mul (cs / 2)
  rw [hder.deriv]
  simp
  ring

/-- With the first-order content ys(1 + bs·ys), the fraction of boron remaining when the activity is halved from ys is (1 + bs·ys/2)/(2(1 + bs·ys)). For attraction, its derivative with respect to ys at ys = 0 is −bs/4. -/
theorem remaining_fraction_on_halving_activity_initial_slope (bs : ℝ) (hbs : 0 < bs) (hne : 2 * (1 + bs * 0) ≠ 0) :
    deriv (fun ys ↦ (1 + bs * ys / 2) / (2 * (1 + bs * ys))) 0 = (-bs) / 4 := by
  have hder : HasDerivAt (fun ys ↦ (1 + bs * ys / 2) / (2 * (1 + bs * ys))) _ 0 :=
    ((((hasDerivAt_id' _).const_mul bs).div_const 2).const_add 1).fun_div ((((hasDerivAt_id' _).const_mul bs).const_add 1).const_mul 2) (by positivity)
  rw [hder.deriv]
  ring

/-- For four neighbours per cation and v > 0, the ring-free expression 1 − 2(1 − 1/v) for d(ln ys)/d(ln x) equals (2 − v)/v. -/
theorem ring_free_inverse_slope_for_four_neighbours (v : ℝ) (hv : 0 < v) :
    1 - 2 * (1 - 1 / v) = (2 - v) / v := by
  field_simp
  ring

end BoronContentOfASilicaFilm
